import Mathlib

/-!
# Harmonic rate law for ion-assisted removal of silicon dioxide

A plasma removes silicon dioxide in a steady state. Surface sites capture fluorine atoms one by one until they are complete, and ions remove complete sites alone. The removal rate then follows the harmonic law A·B/(A + B). Here A is the neutral-limited rate, set by the fluorine supply, and B is the ion-limited rate, that of a fully fluorinated surface under ions. The ratio A/B is x, so the removal rate in units of B is x/(1 + x).

For the dependence on gas temperature t, the fluorine partial pressure, capture probability and B are fixed. The neutral-limited rate is then w/√t, with w constant in t.

Where complete sites also desorb without ions, C is the desorption rate of a fully fluorinated surface, and B + C takes the place of B in the harmonic law.
-/

open Real

namespace HarmonicRateLawForIonAssisted

/-- In units of the ion-limited rate, the neutral-limited form with its first correction, x(1 − x), equals the harmonic rate times 1 − x². -/
theorem corrected_neutral_limit_eq_harmonic_rate_mul (x : ℝ) (hx : 0 < x) :
    x * (1 - x) = x / (1 + x) * (1 - x ^ 2) := by
  field_simp
  ring

/-- In units of the ion-limited rate, the ion-limited form with its first correction, 1 − 1/x, equals the harmonic rate times 1 − 1/x². -/
theorem corrected_ion_limit_eq_harmonic_rate_mul (x : ℝ) (hx : 0 < x) :
    1 - 1 / x = x / (1 + x) * (1 - 1 / x ^ 2) := by
  field_simp
  ring

/-- The logarithmic derivative of the harmonic rate with respect to ln A, at fixed B, is B/(A + B). -/
theorem order_of_rate_in_neutral_limited_rate (A B : ℝ) (hA : 0 < A) (hB : 0 < B) :
    A * deriv (fun A ↦ log (A * B / (A + B))) A = B / (A + B) := by
  have hder : HasDerivAt (fun A ↦ log (A * B / (A + B))) _ A :=
    (((hasDerivAt_id' _).mul_const B).fun_div ((hasDerivAt_id' _).add_const B) (by positivity)).log (by positivity)
  rw [hder.deriv]
  field_simp
  ring

/-- The logarithmic derivative of the harmonic rate with respect to ln B, at fixed A, is A/(A + B). -/
theorem order_of_rate_in_ion_limited_rate (A B : ℝ) (hA : 0 < A) (hB : 0 < B) :
    B * deriv (fun B ↦ log (A * B / (A + B))) B = A / (A + B) := by
  have hder : HasDerivAt (fun B ↦ log (A * B / (A + B))) _ B :=
    (((hasDerivAt_id' _).const_mul A).fun_div ((hasDerivAt_id' _).const_add A) (by positivity)).log (by positivity)
  rw [hder.deriv]
  field_simp
  ring

/-- With the neutral-limited rate w/√t, the order of the harmonic rate in the gas temperature t is −1/2 times the ratio of B to the sum of the neutral-limited and ion-limited rates. -/
theorem order_of_rate_in_gas_temperature (B w t : ℝ) (hB : 0 < B) (hw : 0 < w) (ht : 0 < t) :
    t * deriv (fun t ↦ log (w / √t * B / (w / √t + B))) t = (-B) / (2 * (w / √t + B)) := by
  have hder : HasDerivAt (fun t ↦ log (w / √t * B / (w / √t + B))) _ t :=
    ((((hasDerivAt_const _ w).fun_div ((hasDerivAt_id' _).sqrt (by positivity)) (by positivity)).mul_const B).fun_div (((hasDerivAt_const _ w).fun_div ((hasDerivAt_id' _).sqrt (by positivity)) (by positivity)).add_const B) (by positivity)).log (by positivity)
  rw [hder.deriv]
  grind

/-- Desorption from the complete sites that ions also remove raises the harmonic rate by A²C/((A + B)(A + B + C)). -/
theorem rate_gain_from_shared_site_desorption (A B C : ℝ) (hA : 0 < A) (hB : 0 < B) (hC : 0 < C) :
    A * (B + C) / (A + B + C) - A * B / (A + B) = A ^ 2 * C / ((A + B) * (A + B + C)) := by
  field_simp
  ring

/-- When complete sites also desorb, the removal rate with ions exceeds the rate without ions by A²B/((A + C)(A + B + C)). -/
theorem rate_gain_from_ions_with_shared_site_desorption (A B C : ℝ) (hA : 0 < A) (hB : 0 < B) (hC : 0 < C) :
    A * (B + C) / (A + B + C) - A * C / (A + C) = A ^ 2 * B / ((A + C) * (A + B + C)) := by
  field_simp
  ring

end HarmonicRateLawForIonAssisted
